import Mathlib

/-!
# Orbital degeneracy and the two critical couplings of the Mott transition

A half-filled Hubbard model at zero temperature has M orbitals, N = 2M flavours (spin-orbitals), no Hund coupling, and site energy Uq²/2 for charge q = n − M (n electrons). The Gutzwiller energy per site is E = −N|ε|φ² + U⟨q²⟩/2, with ε the bare kinetic energy per site and flavour. A trial distribution giving charges ±1 probability p each, and charge 0 the rest, has quasiparticle weight φ² = 4(M+1)p(1−2p)/M and ⟨q²⟩ = 2p. On the infinite-coordination Bethe lattice, with band half-width D, the Gutzwiller metal ends at Uc2 = 8(M+1)|ε| = 8(N+2)D/(3π). With hopping projected to conserve Σq², the insulating gap closes at Uc1 = D√(N+2). In the theorems y is M, v is q, u is U and Nn is N, all treated as real; b is |ε| in trial_energy_quadratic_in_p and Uc2 in trial_energy_at_optimal_p.
-/

open Real

namespace OrbitalDegeneracyAndTheTwoCritical

/-- For a site with n = M + q electrons in N = 2M flavours, the counting factor (n+1)(N−n) equals M(M+1) − q(q+1). -/
theorem hopping_count_in_terms_of_charge (v y : ℝ) (hy : 0 < y) :
    (y + v + 1) * (2 * y - (y + v)) = y * (y + 1) - v * (v + 1) := by
  ring

/-- The Gutzwiller energy of the trial distribution, −2M|ε|φ² + Up with φ² = 4(M+1)p(1−2p)/M, equals (U − Uc2)p + 2·Uc2·p², where Uc2 = 8(M+1)|ε|. -/
theorem trial_energy_quadratic_in_p (y b u p : ℝ) (hy : 0 < y) (hb : 0 < b) (hu : 0 < u) (hp : 0 < p) :
    (-2) * y * b * 4 * (y + 1) / y * p * (1 - 2 * p) + u * p = (u - 8 * (y + 1) * b) * p + 2 * 8 * (y + 1) * b * p ^ 2 := by
  field_simp
  ring

/-- At p = (1 − U/Uc2)/4, the trial energy (U − Uc2)p + 2·Uc2·p² takes the value −(Uc2 − U)²/(8·Uc2). -/
theorem trial_energy_at_optimal_p (b u : ℝ) (hb : 0 < b) (hu : 0 < u) :
    (u - b) * ((1 - u / b) / 4) + 2 * b * ((1 - u / b) / 4) ^ 2 = (-(b - u) ^ 2) / (8 * b) := by
  field_simp
  ring

/-- The ratio N/(16(N+2)), which is the summed squared amplitude ND²/16 for a neutral site to send an electron to its neutral neighbours divided by Uc1², has derivative 1/(8(N+2)²) with respect to N, for N > 0. -/
theorem derivative_of_pair_creation_ratio (Nn : ℝ) (hNn : 0 < Nn) :
    deriv (fun Nn ↦ Nn / (16 * (Nn + 2))) Nn = 1 / (8 * (Nn + 2) ^ 2) := by
  have hder : HasDerivAt (fun Nn ↦ Nn / (16 * (Nn + 2))) _ Nn :=
    (hasDerivAt_id' _).fun_div (((hasDerivAt_id' _).add_const 2).const_mul 16) (by positivity)
  rw [hder.deriv]
  field_simp
  ring

/-- The width of the coexistence window in units of D, (Uc2 − Uc1)/D = 8(N+2)/(3π) − √(N+2), has derivative 8/(3π) − 1/(2√(N+2)) with respect to N, for N > 0. -/
theorem derivative_of_coexistence_window_width (Nn : ℝ) (hNn : 0 < Nn) :
    deriv (fun Nn ↦ 8 * (Nn + 2) / (3 * π) - √(Nn + 2)) Nn = 8 / (3 * π) - 1 / (2 * √(Nn + 2)) := by
  have hder : HasDerivAt (fun Nn ↦ 8 * (Nn + 2) / (3 * π) - √(Nn + 2)) _ Nn :=
    ((((hasDerivAt_id' _).add_const 2).const_mul 8).div_const (3 * π)).fun_sub (((hasDerivAt_id' _).add_const 2).sqrt (by positivity))
  rw [hder.deriv]
  ring

end OrbitalDegeneracyAndTheTwoCritical
